import Mathlib

/-!
# Charge fluctuations of a small sphere in a plasma

A conducting, non-emitting sphere of radius a collects Maxwellian electrons and singly charged ions, of equal density far away, without collisions in its unscreened Coulomb field. Each electron adds one excess electron, each ion removes one. The two rates balance at charge number Hs·ys and are linearised there for the moments.

x is the deviation of the charge number from balance, g0 the common rate at balance, and g1 minus the slope of the electron rate in the charge number. l1 is the slope of the ion rate in the first theorem, but the sum of both slope magnitudes (the relaxation rate) in the second. t is the time since a start at balance.

Hs = 4πε₀a·kTₑ/e², rs = Tₑ/Tᵢ, ys = e|φ|/(kTₑ) at balance with surface potential φ, Bs is the ion rate at zero charge, zs the charge number, and vs its stationary variance.
-/

open Real

namespace ChargeFluctuationsOfASmallSphere

/-- With linearised rates, the electron rate times the increment 2x + 1 plus the ion rate times the increment 1 − 2x equals 2·g0 − 2·(g1 + l1)·x² + (l1 − g1)·x. -/
theorem mean_rate_of_change_of_squared_deviation (x g0 g1 l1 : ℝ) (hx : 0 < x) (hg0 : 0 < g0) (hg1 : 0 < g1) (hl1 : 0 < l1) :
    (g0 - g1 * x) * (2 * x + 1) + (g0 + l1 * x) * (1 - 2 * x) = 2 * g0 - 2 * (g1 + l1) * x ^ 2 + (l1 - g1) * x := by
  ring

/-- The variance g0/l1·(1 − exp(−2·l1·t)) has a time derivative equal to 2·g0 minus 2·l1 times the variance itself. -/
theorem variance_growth_solves_moment_equation (t g0 l1 : ℝ) (ht : 0 < t) (hg0 : 0 < g0) (hl1 : 0 < l1) :
    deriv (fun t ↦ g0 / l1 * (1 - exp ((-2) * l1 * t))) t = 2 * g0 - 2 * l1 * (g0 / l1) * (1 - exp ((-2) * l1 * t)) := by
  have hder : HasDerivAt (fun t ↦ g0 / l1 * (1 - exp ((-2) * l1 * t))) _ t :=
    (((hasDerivAt_id' _).const_mul ((-2) * l1)).exp.const_sub 1).const_mul (g0 / l1)
  rw [hder.deriv]
  field_simp
  ring

/-- The reciprocal of the variance vs = Hs·(1 + rs·ys)/(1 + rs + rs·ys) is the sum of an electron part 1/Hs and an ion part 1/(Hs·ys + Hs/rs). -/
theorem reciprocal_variance_eq_electron_part_add_ion_part (ys rs Hs vs : ℝ) (hys : 0 < ys) (hrs : 0 < rs) (hHs : 0 < Hs)
    (evs : vs = Hs * (1 + rs * ys) / (1 + rs + rs * ys)) :
    1 / vs = 1 / Hs + 1 / (Hs * ys + Hs / rs) := by
  subst evs
  field_simp
  ring

/-- At the balance charge number Hs·ys, minus the derivative with respect to zs of the logarithm of the electron rate over the ion rate equals 1/vs. -/
theorem neg_slope_of_log_rate_ratio_eq_reciprocal_variance (ys rs Hs Bs vs : ℝ) (hys : 0 < ys) (hrs : 0 < rs) (hHs : 0 < Hs) (hBs : 0 < Bs)
    (evs : vs = Hs * (1 + rs * ys) / (1 + rs + rs * ys)) :
    -deriv (fun zs ↦ log (Bs * (1 + rs * ys) * exp ys * exp ((-zs) / Hs)) - log (Bs * (1 + rs * zs / Hs))) (Hs * ys) = 1 / vs := by
  subst evs
  have hder : HasDerivAt (fun zs ↦ log (Bs * (1 + rs * ys) * exp ys * exp ((-zs) / Hs)) - log (Bs * (1 + rs * zs / Hs))) _ (Hs * ys) :=
    ((((hasDerivAt_id' _).fun_neg.div_const Hs).exp.const_mul (Bs * (1 + rs * ys) * exp ys)).log (by positivity)).fun_sub ((((((hasDerivAt_id' _).const_mul rs).div_const Hs).const_add 1).const_mul Bs).log (by positivity))
  rw [hder.deriv]
  field_simp
  ring

end ChargeFluctuationsOfASmallSphere
